import Mathlib

/-!
# Al–Au galvanic couple under a moisture film: sensitivities of the inferred parameters

Coplanar, electrically joined Al (anode) and Au (cathode) lie under a thin, uniform moisture film. With steady state, linear polarization and far-extending metals, current density decays exponentially from the junction.

A line fitted to ln(current density) on Al has slope −s, so La = 1/s is the penetration length; xb is the mean reading position, y the mean logarithm, and ja = exp(y+s·xb) the junction current density. cc is the decay length Lc on Au; D is the open-circuit potential difference, Au minus Al. The polarization resistances (Al, Au) and film sheet conductance are taken as

Ra = D·La/[ja·(La+Lc)],
Rc = D·Lc²/[ja·La·(La+Lc)],
K = ja·La·(La+Lc)/D.

Sensitivities apply −s·d/ds (for La) or cc·d/dcc (for Lc) to a quantity's logarithm; w = Lc/(La+Lc).

In the last theorem, x is distance from the junction, z height, hh film thickness, q inverse decay length. All parameters, including y, are assumed positive.
-/

open Real

namespace AlAuGalvanicCoupleUnderA

/-- At fixed D, y, xb and Lc, the sensitivity of the inferred Al polarization resistance Ra to the penetration length La is w + xb/La. -/
theorem anode_resistance_sensitivity_to_anode_length (D y s xb cc : ℝ) (hD : 0 < D) (hy : 0 < y) (hs : 0 < s) (hxb : 0 < xb) (hcc : 0 < cc) :
    (-s) * deriv (fun s ↦ log (D / (s * exp (y + s * xb) * (1 / s + cc)))) s = cc / (1 / s + cc) + xb * s := by
  have hder : HasDerivAt (fun s ↦ log (D / (s * exp (y + s * xb) * (1 / s + cc)))) _ s :=
    ((hasDerivAt_const _ D).fun_div (((hasDerivAt_id' _).fun_mul (((hasDerivAt_id' _).mul_const xb).const_add y).exp).fun_mul (((hasDerivAt_const _ 1).fun_div (hasDerivAt_id' _) (by positivity)).add_const cc)) (by positivity)).log (by positivity)
  rw [hder.deriv]
  field_simp
  ring

/-- At fixed D, y, xb and La, the sensitivity of the inferred Al polarization resistance Ra to the Au decay length Lc is −w. -/
theorem anode_resistance_sensitivity_to_cathode_length (D y s xb cc : ℝ) (hD : 0 < D) (hy : 0 < y) (hs : 0 < s) (hxb : 0 < xb) (hcc : 0 < cc) :
    cc * deriv (fun cc ↦ log (D / (s * exp (y + s * xb) * (1 / s + cc)))) cc = (-cc) / (1 / s + cc) := by
  have hder : HasDerivAt (fun cc ↦ log (D / (s * exp (y + s * xb) * (1 / s + cc)))) _ cc :=
    ((hasDerivAt_const _ D).fun_div (((hasDerivAt_id' _).const_add (1 / s)).const_mul (s * exp (y + s * xb))) (by positivity)).log (by positivity)
  rw [hder.deriv]
  field_simp
  ring

/-- At fixed D, y, xb and Lc, the sensitivity of the inferred sheet conductance K to the penetration length La is 2 − w − xb/La. -/
theorem sheet_conductance_sensitivity_to_anode_length (D y s xb cc : ℝ) (hD : 0 < D) (hy : 0 < y) (hs : 0 < s) (hxb : 0 < xb) (hcc : 0 < cc) :
    (-s) * deriv (fun s ↦ log (exp (y + s * xb) * (1 / s + cc) / (s * D))) s = 2 - cc / (1 / s + cc) - xb * s := by
  have hder : HasDerivAt (fun s ↦ log (exp (y + s * xb) * (1 / s + cc) / (s * D))) _ s :=
    (((((hasDerivAt_id' _).mul_const xb).const_add y).exp.fun_mul (((hasDerivAt_const _ 1).fun_div (hasDerivAt_id' _) (by positivity)).add_const cc)).fun_div ((hasDerivAt_id' _).mul_const D) (by positivity)).log (by positivity)
  rw [hder.deriv]
  field_simp
  ring

/-- At fixed D, y, xb and La, the sensitivity of the inferred sheet conductance K to the Au decay length Lc is w. -/
theorem sheet_conductance_sensitivity_to_cathode_length (D y s xb cc : ℝ) (hD : 0 < D) (hy : 0 < y) (hs : 0 < s) (hxb : 0 < xb) (hcc : 0 < cc) :
    cc * deriv (fun cc ↦ log (exp (y + s * xb) * (1 / s + cc) / (s * D))) cc = cc / (1 / s + cc) := by
  have hder : HasDerivAt (fun cc ↦ log (exp (y + s * xb) * (1 / s + cc) / (s * D))) _ cc :=
    ((((hasDerivAt_id' _).const_add (1 / s)).const_mul (exp (y + s * xb))).div_const (s * D)).log (by positivity)
  rw [hder.deriv]
  field_simp

/-- At fixed D, y, xb and Lc, the sensitivity of the inferred Au polarization resistance Rc to the penetration length La is −(2 − w − xb/La). -/
theorem cathode_resistance_sensitivity_to_anode_length (D y s xb cc : ℝ) (hD : 0 < D) (hy : 0 < y) (hs : 0 < s) (hxb : 0 < xb) (hcc : 0 < cc) :
    (-s) * deriv (fun s ↦ log (D * cc ^ 2 * s / (exp (y + s * xb) * (1 / s + cc)))) s = -(2 - cc / (1 / s + cc) - xb * s) := by
  have hder : HasDerivAt (fun s ↦ log (D * cc ^ 2 * s / (exp (y + s * xb) * (1 / s + cc)))) _ s :=
    (((hasDerivAt_id' _).const_mul (D * cc ^ 2)).fun_div ((((hasDerivAt_id' _).mul_const xb).const_add y).exp.fun_mul (((hasDerivAt_const _ 1).fun_div (hasDerivAt_id' _) (by positivity)).add_const cc)) (by positivity)).log (by positivity)
  rw [hder.deriv]
  field_simp
  ring

/-- At fixed D, y, xb and La, the sensitivity of the inferred Au polarization resistance Rc to the Au decay length Lc is 2 − w. -/
theorem cathode_resistance_sensitivity_to_cathode_length (D y s xb cc : ℝ) (hD : 0 < D) (hy : 0 < y) (hs : 0 < s) (hxb : 0 < xb) (hcc : 0 < cc) :
    cc * deriv (fun cc ↦ log (D * cc ^ 2 * s / (exp (y + s * xb) * (1 / s + cc)))) cc = 2 - cc / (1 / s + cc) := by
  have hder : HasDerivAt (fun cc ↦ log (D * cc ^ 2 * s / (exp (y + s * xb) * (1 / s + cc)))) _ cc :=
    (((((hasDerivAt_id' _).fun_pow 2).const_mul D).mul_const s).fun_div (((hasDerivAt_id' _).const_add (1 / s)).const_mul (exp (y + s * xb))) (by positivity)).log (by positivity)
  rw [hder.deriv]
  field_simp
  ring

/-- The film potential profile cos(q·(hh − z))·exp(−q·x) has zero derivative with respect to the height z at the top surface of the film, z = hh. -/
theorem potential_mode_vertical_gradient_vanishes_at_film_top (x q hh : ℝ) (hx : 0 < x) (hq : 0 < q) (hhh : 0 < hh) :
    deriv (fun z ↦ cos (q * (hh - z)) * exp ((-q) * x)) hh = 0 := by
  have hder : HasDerivAt (fun z ↦ cos (q * (hh - z)) * exp ((-q) * x)) _ hh :=
    (((hasDerivAt_id' _).const_sub hh).const_mul q).cos.mul_const (exp ((-q) * x))
  rw [hder.deriv]
  norm_num

end AlAuGalvanicCoupleUnderA
